import Mathlib

/-!
# Interface stress in a multilayer: strain-dependent energy and layer thickness

A multilayer of alternating layers A and B is stressed equally in all in-plane directions, with tension positive. An interface is stretched by the strain e in both in-plane directions, at constant temperature and without slip or exchange of atoms. Its excess free energy per current area is modelled as g0 + g1·e + g2·e².

In each period, the layers have thicknesses hA and hB and in-plane stresses sA and sB. The curvature stress sc is the film's force per width, obtained from the change in wafer curvature, divided by the film thickness. The mean interface stress is inferred as half the period times the difference between sc and the thickness-weighted mean of sA and sB; the contribution of the ends of the stack is neglected. The length d is half the thickness by which A gains and B loses in each period.
-/

open Real

namespace InterfaceStressInAMultilayerStrain

/-- For positive e, g0, g1 and g2, the strain derivative of the interface energy per unstrained area, divided by 2(1 + e), equals the energy per current area plus (1 + e)/2 times its own strain derivative. -/
theorem shuttleworth_relation_for_quadratic_interface_energy (e g0 g1 g2 : ℝ) (he : 0 < e) (hg0 : 0 < g0) (hg1 : 0 < g1) (hg2 : 0 < g2) :
    deriv (fun e ↦ (g0 + g1 * e + g2 * e ^ 2) * (1 + e) ^ 2) e / (2 * (1 + e)) = g0 + g1 * e + g2 * e ^ 2 + (1 + e) / 2 * (g1 + 2 * g2 * e) := by
  have hder : HasDerivAt (fun e ↦ (g0 + g1 * e + g2 * e ^ 2) * (1 + e) ^ 2) _ e :=
    ((((hasDerivAt_id' _).const_mul g1).const_add g0).fun_add (((hasDerivAt_id' _).fun_pow 2).const_mul g2)).fun_mul (((hasDerivAt_id' _).const_add 1).fun_pow 2)
  rw [hder.deriv]
  field_simp
  ring

/-- If layer A is thicker by 2d and layer B thinner by 2d, with the tensile stresses sA, sB and sc held fixed, the inferred mean interface stress changes by −d(sA − sB). -/
theorem interface_stress_shift_from_layer_thickness_error (hA hB sA sB sc d : ℝ) (hhA : 0 < hA) (hhB : 0 < hB) (hsA : 0 < sA) (hsB : 0 < sB)
    (hsc : 0 < sc) (hd : 0 < d) :
    ((hA + hB) * sc - (hA + 2 * d) * sA - (hB - 2 * d) * sB) / 2 - ((hA + hB) * sc - hA * sA - hB * sB) / 2 = (-d) * (sA - sB) := by
  ring

end InterfaceStressInAMultilayerStrain
